import Mathlib

/-!
# Moment identities for the theta scheme of dopant diffusion

Arsenic diffusion in germanium is modelled by ∂C/∂t = D ∂²C/∂x² with constant diffusivity D. The profile u, mirrored at the surface and normalised to unit area, starts as a spike at x = 0. It is advanced on an unbounded uniform grid by the theta scheme, which weights the second difference (Lu)(x) = (u(x+h) − 2u(x) + u(x−h))/h² by θ at the new time level and 1 − θ at the old. The moments are Mₚ = h Σ xᵖu. Summation by parts moves L onto xᵖ, giving M₀ = 1 and M₂ = 2DnΔt after n steps. Each step changes M₄ by DΔt times the θ-weighted mean of 12M₂ + 2h²M₀.

In the theorems, x is the position, hs the grid spacing h, d the diffusivity D, ts the time step Δt, th the weight θ and n the step number, all taken as positive reals.
-/

open Real

namespace MomentIdentitiesForTheThetaScheme

/-- The central second difference of x² with grid spacing h equals exactly 2. -/
theorem second_difference_of_square_eq_two (x hs : ℝ) (hx : 0 < x) (hhs : 0 < hs) :
    ((x + hs) ^ 2 - 2 * x ^ 2 + (x - hs) ^ 2) / hs ^ 2 = 2 := by
  field_simp
  ring

/-- The central second difference of x⁴ with grid spacing h equals 12x² + 2h². -/
theorem second_difference_of_fourth_power (x hs : ℝ) (hx : 0 < x) (hhs : 0 < hs) :
    ((x + hs) ^ 4 - 2 * x ^ 4 + (x - hs) ^ 4) / hs ^ 2 = 12 * x ^ 2 + 2 * hs ^ 2 := by
  field_simp
  ring

/-- Twelve times the weighted mean of the second moments 2D(n+1)Δt and 2DnΔt, with weights θ and 1 − θ, plus 2h², equals 24DΔt(n + θ) + 2h². -/
theorem theta_weighted_second_moment_terms_simplify (d hs ts th n : ℝ) (hd : 0 < d) (hhs : 0 < hs) (hts : 0 < ts) (hth : 0 < th) (hn : 0 < n) :
    12 * (th * 2 * d * (n + 1) * ts + (1 - th) * 2 * d * n * ts) + 2 * hs ^ 2 = 24 * d * ts * (n + th) + 2 * hs ^ 2 := by
  ring

end MomentIdentitiesForTheThetaScheme
